import Mathlib

/-!
# Thinning of a liquid film on a spinning disc

A flat disc spins at constant angular speed ω, carrying a uniform, non-evaporating Newtonian film of constant density ρ and viscosity η. Centrifugal force balances viscous shear, with no slip at the disc and no shear at the free surface. Fluid acceleration, Coriolis force, gravity and surface tension are neglected.

Here r is the distance from the axis, z the height above the disc, y the film thickness, y0 its initial value and s the time; x and v are Cartesian coordinates in the disc's plane, centred on the axis. The coefficients are a = ρω²/η and kk = ρω²/(3η). The radial velocity is a·r·(y·z − z²/2), and the radial volume flux per unit length of circumference is q = kk·r·y³. Volume conservation equates the thinning rate with the divergence of this flux. The theorems take all their variables to be positive.
-/

open Real

namespace ThinningOfALiquidFilmOn

/-- The derivative of the radial velocity a·r·(y·z − z²/2) with respect to the height z is zero at the free surface z = y. -/
theorem velocity_gradient_vanishes_at_free_surface (r y a : ℝ) (hr : 0 < r) (hy : 0 < y) (ha : 0 < a) :
    deriv (fun z ↦ a * r * (y * z - z ^ 2 / 2)) y = 0 := by
  have hder : HasDerivAt (fun z ↦ a * r * (y * z - z ^ 2 / 2)) _ y :=
    (((hasDerivAt_id' _).const_mul y).fun_sub (((hasDerivAt_id' _).fun_pow 2).div_const 2)).const_mul (a * r)
  rw [hder.deriv]
  ring

/-- The incorrect thickness law y = y0/√(1 + 2·kk·y0²·s) has the time derivative −kk·y³, half of the −2·kk·y³ that volume conservation requires. -/
theorem wrong_thickness_law_thins_at_half_the_flux_divergence (y0 s kk : ℝ) (hy0 : 0 < y0) (hs : 0 < s) (hkk : 0 < kk) :
    deriv (fun s ↦ y0 / √(1 + 2 * kk * y0 ^ 2 * s)) s = (-kk) * (y0 / √(1 + 2 * kk * y0 ^ 2 * s)) ^ 3 := by
  have hder : HasDerivAt (fun s ↦ y0 / √(1 + 2 * kk * y0 ^ 2 * s)) _ s :=
    (hasDerivAt_const _ y0).fun_div ((((hasDerivAt_id' _).const_mul (2 * kk * y0 ^ 2)).const_add 1).sqrt (by positivity)) (by positivity)
  rw [hder.deriv]
  ring

/-- For a thickness y independent of r, the divergence (1/r)·d(r·q)/dr of the radial flux q = kk·r·y³ equals 2·kk·y³. -/
theorem polar_flux_divergence_of_uniform_film (r y kk : ℝ) (hr : 0 < r) (hy : 0 < y) (hkk : 0 < kk) :
    deriv (fun r ↦ r * kk * r * y ^ 3) r / r = 2 * kk * y ^ 3 := by
  have hder : HasDerivAt (fun r ↦ r * kk * r * y ^ 3) _ r :=
    (((hasDerivAt_id' _).mul_const kk).fun_mul (hasDerivAt_id' _)).mul_const (y ^ 3)
  rw [hder.deriv]
  field_simp
  ring

/-- For a uniform thickness y, the flux with Cartesian components kk·x·y³ and kk·v·y³ has the divergence 2·kk·y³. -/
theorem cartesian_flux_divergence_of_uniform_film (x v y kk : ℝ) (hx : 0 < x) (hv : 0 < v) (hy : 0 < y) (hkk : 0 < kk) :
    deriv (fun x ↦ kk * x * y ^ 3) x + deriv (fun v ↦ kk * v * y ^ 3) v = 2 * kk * y ^ 3 := by
  have hder1 : HasDerivAt (fun x ↦ kk * x * y ^ 3) _ x :=
    ((hasDerivAt_id' _).const_mul kk).mul_const (y ^ 3)
  have hder2 : HasDerivAt (fun v ↦ kk * v * y ^ 3) _ v :=
    ((hasDerivAt_id' _).const_mul kk).mul_const (y ^ 3)
  rw [hder1.deriv, hder2.deriv]
  ring

/-- The Emslie–Bonner–Peck thickness y = y0/√(1 + 4·kk·y0²·s) satisfies the thinning equation dy/ds = −2·kk·y³. -/
theorem emslie_bonner_peck_law_satisfies_thinning_equation (y0 s kk : ℝ) (hy0 : 0 < y0) (hs : 0 < s) (hkk : 0 < kk) :
    deriv (fun s ↦ y0 / √(1 + 4 * kk * y0 ^ 2 * s)) s = (-2) * kk * (y0 / √(1 + 4 * kk * y0 ^ 2 * s)) ^ 3 := by
  have hder : HasDerivAt (fun s ↦ y0 / √(1 + 4 * kk * y0 ^ 2 * s)) _ s :=
    (hasDerivAt_const _ y0).fun_div ((((hasDerivAt_id' _).const_mul (4 * kk * y0 ^ 2)).const_add 1).sqrt (by positivity)) (by positivity)
  rw [hder.deriv]
  ring

end ThinningOfALiquidFilmOn
